import Mathlib

/-!
# Charging and discharging of an insulating patch in pulsed dc sputtering

An insulating patch on a sputtering target is modelled as a uniform slab of absolute permittivity ee that breaks down at field ebs. In each period, of length per, a constant current density ja charges it; during the reversed fraction rr, a current density of magnitude jb discharges it until uncharged. Starting uncharged, a non-conducting patch breaks down after charging time ee·ebs/ja (pulse limit). Complete discharge needs rr ≥ ja/(ja+jb) (reversal limit). Otherwise charge accumulates at mean current density jm = (1−rr)·ja − rr·jb, and an arc follows kk complete periods plus a final charging interval. Charges are per unit area: qq is the breakdown charge ee·ebs in the arc-time theorem and the end-of-pulse charge in the leaking-reversal theorem. For a leaking patch, tau is resistivity times permittivity, the leakage current density is charge/tau, and tt is the time since the pulse or reversal began.
-/

open Real

namespace ChargingAndDischargingOfAnInsulating

/-- The mean current density (1−rr)·ja − rr·jb equals ja + jb times the difference between the reversal limit ja/(ja+jb) and the reversed fraction rr. -/
theorem mean_current_proportional_to_reversal_shortfall (ja jb rr : ℝ) (hja : 0 < ja) (hjb : 0 < jb) (hrr : 0 < rr) :
    (1 - rr) * ja - rr * jb = (ja + jb) * (ja / (ja + jb) - rr) := by
  field_simp
  ring

/-- At fixed permittivity and breakdown field, the logarithmic derivative of the pulse limit ee·ebs/ja with respect to ln ja is −1. -/
theorem pulse_limit_log_sensitivity_eq_neg_one (ja ee ebs : ℝ) (hja : 0 < ja) (hee : 0 < ee) (hebs : 0 < ebs) :
    ja * deriv (fun ja ↦ log (ee * ebs / ja)) ja = -1 := by
  have hder : HasDerivAt (fun ja ↦ log (ee * ebs / ja)) _ ja :=
    ((hasDerivAt_const _ (ee * ebs)).fun_div (hasDerivAt_id' _) (by positivity)).log (by positivity)
  rw [hder.deriv]
  field_simp
  ring

/-- At fixed discharging current density jb, the logarithmic derivative of the reversal limit ja/(ja+jb) with respect to ln ja is one minus that limit. -/
theorem reversal_limit_log_sensitivity_eq_one_sub_limit (ja jb : ℝ) (hja : 0 < ja) (hjb : 0 < jb) :
    ja * deriv (fun ja ↦ log (ja / (ja + jb))) ja = 1 - ja / (ja + jb) := by
  have hder : HasDerivAt (fun ja ↦ log (ja / (ja + jb))) _ ja :=
    ((hasDerivAt_id' _).fun_div ((hasDerivAt_id' _).add_const jb) (by positivity)).log (by positivity)
  rw [hder.deriv]
  field_simp

/-- The time qq/jm needed to reach the breakdown charge at the mean current density, minus the arc time kk·per + (qq − kk·jm·per)/ja, equals the charge qq − kk·jm·per supplied in the last pulse times 1/jm − 1/ja. -/
theorem mean_current_breakdown_time_sub_arc_time (ja jm qq kk per : ℝ) (hja : 0 < ja) (hjm : 0 < jm) (hqq : 0 < qq) (hkk : 0 < kk)
    (hper : 0 < per) :
    qq / jm - (kk * per + (qq - kk * jm * per) / ja) = (qq - kk * jm * per) * (1 / jm - 1 / ja) := by
  field_simp
  ring

/-- The charge q = ja·tau·(1 − exp(−tt/tau)) on a leaking patch during a pulse satisfies dq/dtt = ja − q/tau. -/
theorem leaking_pulse_charge_satisfies_charging_equation (tt ja tau : ℝ) (htt : 0 < tt) (hja : 0 < ja) (htau : 0 < tau) :
    deriv (fun tt ↦ ja * tau * (1 - exp ((-tt) / tau))) tt = ja - ja * tau * (1 - exp ((-tt) / tau)) / tau := by
  have hder : HasDerivAt (fun tt ↦ ja * tau * (1 - exp ((-tt) / tau))) _ tt :=
    (((hasDerivAt_id' _).fun_neg.div_const tau).exp.const_sub 1).const_mul (ja * tau)
  rw [hder.deriv]
  field_simp
  ring

/-- The charge q = (qq + jb·tau)·exp(−tt/tau) − jb·tau on a leaking patch during reversal, with qq the charge at the end of the pulse, satisfies dq/dtt = −jb − q/tau. -/
theorem leaking_reversal_charge_satisfies_discharging_equation (tt jb tau qq : ℝ) (htt : 0 < tt) (hjb : 0 < jb) (htau : 0 < tau) (hqq : 0 < qq) :
    deriv (fun tt ↦ (qq + jb * tau) * exp ((-tt) / tau) - jb * tau) tt = (-jb) - ((qq + jb * tau) * exp ((-tt) / tau) - jb * tau) / tau := by
  have hder : HasDerivAt (fun tt ↦ (qq + jb * tau) * exp ((-tt) / tau) - jb * tau) _ tt :=
    (((hasDerivAt_id' _).fun_neg.div_const tau).exp.const_mul (qq + jb * tau)).sub_const (jb * tau)
  rw [hder.deriv]
  field_simp
  ring

end ChargingAndDischargingOfAnInsulating
